import Mathlib

/-!
# Reactant Addition in Carbon Dioxide Methanation

An ideal-gas mixture reacts by CO₂ + 4 H₂ = CH₄ + 2 H₂O at fixed temperature and pressure, with no other reaction. The amounts of CO₂, H₂, CH₄ and H₂O are nC, nH, nM and nW, and ntot is their sum. The reaction quotient Q is formed from the mole fractions and the pressure p relative to the standard pressure p°. The composition-dependent part of ln Q is log nM + 2 log nW − log nC − 4 log nH + 2 log(nC + nH + nM + nW); the remaining term, −2 ln(p/p°), is constant.

For a feed without products, q is the moles of CO₂ fed per mole of H₂ fed, and z is the moles of CH₄ formed per mole of H₂ fed. Per mole of H₂ fed, the mixture then holds q − z moles of CO₂ and 1 + q − 2z moles in total.
-/

open Real

namespace ReactantAdditionInCarbonDioxideMethanation

/-- The derivative of the composition-dependent part of ln Q with respect to the amount of CO₂, with the other amounts held fixed, is −1/nC + 2/ntot. -/
theorem deriv_log_quotient_wrt_co2_amount (nC nH nM nW ntot : ℝ) (hnC : 0 < nC) (hnH : 0 < nH) (hnM : 0 < nM) (hnW : 0 < nW)
    (entot : ntot = nC + nH + nM + nW) :
    deriv (fun nC ↦ log nM + 2 * log nW - log nC - 4 * log nH + 2 * log (nC + nH + nM + nW)) nC = (-1) / nC + 2 / ntot := by
  subst entot
  have hder : HasDerivAt (fun nC ↦ log nM + 2 * log nW - log nC - 4 * log nH + 2 * log (nC + nH + nM + nW)) _ nC :=
    ((((hasDerivAt_id' _).log (by positivity)).const_sub (log nM + 2 * log nW)).sub_const (4 * log nH)).fun_add ((((((hasDerivAt_id' _).add_const nH).add_const nM).add_const nW).log (by positivity)).const_mul 2)
  rw [hder.deriv]
  ring

/-- The derivative of the composition-dependent part of ln Q with respect to the amount of H₂, with the other amounts held fixed, is −4/nH + 2/ntot. -/
theorem deriv_log_quotient_wrt_h2_amount (nC nH nM nW ntot : ℝ) (hnC : 0 < nC) (hnH : 0 < nH) (hnM : 0 < nM) (hnW : 0 < nW)
    (entot : ntot = nC + nH + nM + nW) :
    deriv (fun nH ↦ log nM + 2 * log nW - log nC - 4 * log nH + 2 * log (nC + nH + nM + nW)) nH = (-4) / nH + 2 / ntot := by
  subst entot
  have hder : HasDerivAt (fun nH ↦ log nM + 2 * log nW - log nC - 4 * log nH + 2 * log (nC + nH + nM + nW)) _ nH :=
    ((((hasDerivAt_id' _).log (by positivity)).const_mul 4).const_sub (log nM + 2 * log nW - log nC)).fun_add ((((((hasDerivAt_id' _).const_add nC).add_const nM).add_const nW).log (by positivity)).const_mul 2)
  rw [hder.deriv]
  ring

/-- The mole fraction of CO₂ minus 1/2 equals q − 1 divided by twice the total moles per mole of H₂ fed. -/
theorem co2_mole_fraction_sub_one_half (q z : ℝ) (hq : 0 < q) (hz : 0 < z) (hne : 1 + q - 2 * z ≠ 0)
    (hne1 : 2 * (1 + q - 2 * z) ≠ 0) :
    (q - z) / (1 + q - 2 * z) - 1 / 2 = (q - 1) / (2 * (1 + q - 2 * z)) := by
  grind

end ReactantAdditionInCarbonDioxideMethanation
